import Mathlib

/-!
# Hole current in a recombination-enhancing buffer: low injection and its first-order corrections

Holes drift and diffuse steadily through a quasi-neutral n-type buffer 0≤z≤w towards a substrate at z=w. Donor, hole and electron densities are Nn, p and Nn+p. Recombination is Shockley–Read–Hall without thermal emission. The electron-to-hole mobility and lifetime ratios are b and r; μ, D, τ and L=√(Dτ) are the hole mobility, diffusivity, lifetime and diffusion length. With field E, elementary charge q and total current density J: Js=J/q, gp=D·dp/dz, muE=μE.

Scaled quantities: x=(w−z)/L; u=p/p_th, where p_th is the hole density at which stacking faults at the substrate expand; up=du/dx; ee=p_th/Nn (low injection: ee→0). jt and jfull are the total and hole current densities towards the substrate in units of qDp_th/L; rfull is the recombination rate in units of p_th/τ. uA and jA are u and jfull in low injection at threshold. s=SL/D, with substrate recombination velocity S, and kap=ee·jt/b.
-/

open Real

namespace HoleCurrentInARecombinationEnhancing

/-- With the field given by muE = (Js − (b − 1)gp)/(b(Nn + p) + p), the hole and electron drift–diffusion currents add up to the total current. -/
theorem hole_and_electron_currents_sum_to_total (b p Nn Js gp muE : ℝ) (hb : 0 < b) (hp : 0 < p) (hNn : 0 < Nn) (hJs : 0 < Js)
    (emuE : muE = (Js - (b - 1) * gp) / (b * (Nn + p) + p)) :
    p * muE - gp + (b * (Nn + p) * muE + b * gp) = Js := by
  subst emuE
  field_simp
  ring

/-- With the same field, the hole current is the share p/(b(Nn + p) + p) of the total current plus a diffusion term whose diffusivity is D times the ambipolar factor b(Nn + 2p)/(b(Nn + p) + p). -/
theorem hole_current_with_field_eliminated (b p Nn Js gp muE : ℝ) (hb : 0 < b) (hp : 0 < p) (hNn : 0 < Nn) (hJs : 0 < Js)
    (emuE : muE = (Js - (b - 1) * gp) / (b * (Nn + p) + p)) :
    p * muE - gp = Js * p / (b * (Nn + p) + p) - b * (Nn + 2 * p) / (b * (Nn + p) + p) * gp := by
  subst emuE
  field_simp
  ring

/-- The hole current written with scaled donor density 1/ee and scaled hole density u equals (ee·jt·u + b(1 + 2ee·u)up)/(b + (b + 1)ee·u). -/
theorem hole_current_in_scaled_form (b jt ee u up jfull : ℝ) (hb : 0 < b) (hjt : 0 < jt) (hee : 0 < ee) (hu : 0 < u)
    (hup : 0 < up)
    (ejfull : jfull = (ee * jt * u + b * (1 + 2 * ee * u) * up) / (b + (b + 1) * ee * u)) :
    jt * u / (b * (1 / ee + u) + u) + b * (1 / ee + 2 * u) / (b * (1 / ee + u) + u) * up = jfull := by
  subst ejfull
  field_simp
  ring

/-- The Shockley–Read–Hall rate with scaled electron density 1/ee + u and scaled hole density u equals u(1 + ee·u)/(1 + (1 + r)ee·u). -/
theorem recombination_rate_in_scaled_form (r ee u rfull : ℝ) (hr : 0 < r) (hee : 0 < ee) (hu : 0 < u)
    (erfull : rfull = u * (1 + ee * u) / (1 + (1 + r) * ee * u)) :
    (1 / ee + u) * u / (1 / ee + u + r * u) = rfull := by
  subst erfull
  field_simp
  ring

/-- At ee = 0 the scaled hole current reduces to the diffusion term up. -/
theorem low_injection_hole_current_is_pure_diffusion (b jt u up : ℝ) (hb : 0 < b) (hjt : 0 < jt) (hu : 0 < u) (hup : 0 < up)
    (hne : b + (b + 1) * 0 * u ≠ 0) :
    (0 * jt * u + b * (1 + 2 * 0 * u) * up) / (b + (b + 1) * 0 * u) = up := by
  field_simp
  ring

/-- At fixed jt, u and up, the derivative of the scaled hole current with respect to ee at ee = 0 is the drift term jt·u/b plus the ambipolar diffusion term ((b − 1)/b)·u·up. -/
theorem hole_current_first_order_coefficient (b jt u up : ℝ) (hb : 0 < b) (hjt : 0 < jt) (hu : 0 < u) (hup : 0 < up)
    (hne : b + (b + 1) * 0 * u ≠ 0) :
    deriv (fun ee ↦ (ee * jt * u + b * (1 + 2 * ee * u) * up) / (b + (b + 1) * ee * u)) 0 = jt * u / b + (b - 1) / b * u * up := by
  have hder : HasDerivAt (fun ee ↦ (ee * jt * u + b * (1 + 2 * ee * u) * up) / (b + (b + 1) * ee * u)) _ 0 :=
    ((((hasDerivAt_id' _).mul_const jt).mul_const u).fun_add ((((((hasDerivAt_id' _).const_mul 2).mul_const u).const_add 1).const_mul b).mul_const up)).fun_div ((((hasDerivAt_id' _).const_mul (b + 1)).mul_const u).const_add b) (by positivity)
  rw [hder.deriv]
  field_simp
  ring

/-- At fixed u, the derivative of the scaled recombination rate with respect to ee at ee = 0 is −r·u². -/
theorem recombination_rate_first_order_coefficient (r u : ℝ) (hr : 0 < r) (hu : 0 < u) (hne : 1 + (1 + r) * 0 * u ≠ 0) :
    deriv (fun ee ↦ u * (1 + ee * u) / (1 + (1 + r) * ee * u)) 0 = (-r) * u ^ 2 := by
  have hder : HasDerivAt (fun ee ↦ u * (1 + ee * u) / (1 + (1 + r) * ee * u)) _ 0 :=
    ((((hasDerivAt_id' _).mul_const u).const_add 1).const_mul u).fun_div ((((hasDerivAt_id' _).const_mul (1 + r)).mul_const u).const_add 1) (by positivity)
  rw [hder.deriv]
  ring

/-- For x > 0, the derivative of the low-injection hole density cosh x + s·sinh x is the low-injection hole current sinh x + s·cosh x. -/
theorem low_injection_density_gradient_equals_current (x s jA : ℝ) (hx : 0 < x) (hs : 0 < s) (ejA : jA = sinh x + s * cosh x) :
    deriv (fun x ↦ cosh x + s * sinh x) x = jA := by
  subst ejA
  have hder : HasDerivAt (fun x ↦ cosh x + s * sinh x) _ x :=
    (hasDerivAt_id' _).cosh.fun_add ((hasDerivAt_id' _).sinh.const_mul s)
  rw [hder.deriv]
  ring

/-- For x > 0, the derivative of the low-injection hole current sinh x + s·cosh x is the hole density cosh x + s·sinh x, which is the continuity equation in low injection. -/
theorem low_injection_current_gradient_equals_density (x s uA : ℝ) (hx : 0 < x) (hs : 0 < s) (euA : uA = cosh x + s * sinh x) :
    deriv (fun x ↦ sinh x + s * cosh x) x = uA := by
  subst euA
  have hder : HasDerivAt (fun x ↦ sinh x + s * cosh x) _ x :=
    (hasDerivAt_id' _).sinh.fun_add ((hasDerivAt_id' _).cosh.const_mul s)
  rw [hder.deriv]
  ring

/-- At the substrate, x = 0, the scaled low-injection hole density has the threshold value 1. -/
theorem low_injection_density_at_substrate_is_threshold (s : ℝ) (hs : 0 < s) :
    cosh 0 + s * sinh 0 = 1 := by
  norm_num

/-- At the substrate, x = 0, the scaled low-injection hole current equals the scaled recombination velocity s. -/
theorem low_injection_current_at_substrate_eq_s (s : ℝ) (hs : 0 < s) :
    sinh 0 + s * cosh 0 = s := by
  norm_num

/-- The expression for the hole current with the drift correction alone, exp(−kap·x/2)[s·cosh(mx) + (1 + kap·s/2)·sinh(mx)/m] with m = √(1 + kap²/4), equals s at the substrate, x = 0. -/
theorem drift_corrected_current_at_substrate_eq_s (s kap : ℝ) (hs : 0 < s) (hkap : 0 < kap) :
    exp ((-kap) * 0 / 2) * (s * cosh (√(1 + kap ^ 2 / 4) * 0) + (1 + kap * s / 2) * sinh (√(1 + kap ^ 2 / 4) * 0) / √(1 + kap ^ 2 / 4)) = s := by
  norm_num

end HoleCurrentInARecombinationEnhancing
